import Mathlib

/-!
# Power conversion efficiency of a diode laser above threshold

A diode laser runs in steady state at a constant current Ic above its threshold current It. The collected optical power is Kc·(Ic − It) and the terminal voltage is Vz + Ic·Rz. Here Kc is the slope of optical power against current, Vz the intercept of the linear voltage–current characteristic at zero current, and Rz its slope, the series resistance. Kc, It, Vz and Rz do not depend on the current. The power conversion efficiency is the optical power divided by the electrical input power.

In dimensionless form, w = (Ic − It)/It is the current above threshold in units of the threshold current. Both x and xs denote Vz/(It·Rz), the intercept voltage relative to the ohmic voltage at threshold, and s = √(1 + x). The efficiency is greatest at w = s.
-/

open Real

namespace PowerConversionEfficiencyOfADiode

/-- The derivative of the power conversion efficiency with respect to the current Ic is Kc·(It·Vz + 2·It·Rz·Ic − Rz·Ic²) / (Ic²·(Vz + Ic·Rz)²). -/
theorem deriv_efficiency_wrt_current (Ic It Vz Rz Kc : ℝ) (hIc : 0 < Ic) (hIt : 0 < It) (hVz : 0 < Vz) (hRz : 0 < Rz)
    (hKc : 0 < Kc) :
    deriv (fun Ic ↦ Kc * (Ic - It) / (Ic * (Vz + Ic * Rz))) Ic = Kc * (It * Vz + 2 * It * Rz * Ic - Rz * Ic ^ 2) / (Ic ^ 2 * (Vz + Ic * Rz) ^ 2) := by
  have hder : HasDerivAt (fun Ic ↦ Kc * (Ic - It) / (Ic * (Vz + Ic * Rz))) _ Ic :=
    (((hasDerivAt_id' _).sub_const It).const_mul Kc).fun_div ((hasDerivAt_id' _).fun_mul (((hasDerivAt_id' _).mul_const Rz).const_add Vz)) (by positivity)
  rw [hder.deriv]
  ring

/-- At the current It·(1 + w), the power conversion efficiency equals Kc/Vz times xs·w / ((1 + w)·(xs + 1 + w)). -/
theorem efficiency_in_dimensionless_form (w It Vz Rz Kc xs : ℝ) (hw : 0 < w) (hIt : 0 < It) (hVz : 0 < Vz) (hRz : 0 < Rz)
    (hKc : 0 < Kc) (exs : xs = Vz / (It * Rz)) :
    Kc * (It * (1 + w) - It) / (It * (1 + w) * (Vz + It * (1 + w) * Rz)) = Kc / Vz * xs * w / ((1 + w) * (xs + 1 + w)) := by
  subst exs
  field_simp
  ring

/-- The factor (1 + w)·(x + 1 + w)/w, which is inversely proportional to the efficiency for given device parameters, equals (1 + s)² plus the term (w − s)²/w. -/
theorem inverse_efficiency_factor_complete_square (x w s : ℝ) (hx : 0 < x) (hw : 0 < w) (es : s = √(1 + x)) :
    (1 + w) * (x + 1 + w) / w = (1 + s) ^ 2 + (w - s) ^ 2 / w := by
  subst es
  grind

/-- The factor x/(1 + s)², which multiplies Kc/Vz in the maximum efficiency, equals (s − 1)/(s + 1). -/
theorem max_efficiency_factor_eq (x s : ℝ) (hx : 0 < x) (es : s = √(1 + x)) :
    x / (1 + s) ^ 2 = (s - 1) / (s + 1) := by
  subst es
  grind

/-- The non-ohmic fraction of the terminal voltage at the optimum current, written as x/(x + 1 + s), equals (s − 1)/s. -/
theorem non_ohmic_voltage_fraction_at_optimum (x s : ℝ) (hx : 0 < x) (es : s = √(1 + x)) :
    x / (x + 1 + s) = (s - 1) / s := by
  subst es
  grind

end PowerConversionEfficiencyOfADiode
